import Mathlib

/-!
# Vibrational levels of the O(4) vibron model in Morse form

The vibron model describes a diatomic molecule by n bosons in four modes. With O(4) dynamical symmetry, the energies are E = E₀ + A·w(w+2) + B·L(L+1), where E₀, A < 0 and B > 0 are constants and L is the angular momentum. The O(4) Casimir operator has eigenvalue w(w+2), with w = n − 2v and v the vibrational quantum number. Representing the bosons as a four-dimensional oscillator and passing to a logarithmic radial coordinate ξ gives the Morse equation −4ψ″ + (n+2)²(1 − exp(−ξ))²ψ = [(n+2)² − (w+1)²]ψ, with primes denoting ξ-derivatives. Its eigenvalue times −A is the vibrational energy above the bottom of the well. These results are taken as premises. The theorems are algebraic identities that rewrite the two eigenvalues in terms of v, with n and v treated as positive real numbers.
-/

open Real

namespace VibrationalLevelsOfTheOVibron

/-- For w = n − 2v, the O(4) Casimir eigenvalue w(w+2) equals its ground-level value n(n+2) minus 4[(n+1)v − v²]. -/
theorem casimir_eigenvalue_expanded_in_vibrational_number (n v : ℝ) (hn : 0 < n) (hv : 0 < v) :
    (n - 2 * v) * (n - 2 * v + 2) = n * (n + 2) - 4 * ((n + 1) * v - v ^ 2) := by
  ring

/-- For w = n − 2v, the eigenvalue expression (n+2)² − (w+1)² equals 4[(n+2)(v + ½) − (v + ½)²], which has the form of a Morse vibrational term. -/
theorem morse_eigenvalue_expanded_in_v_plus_half (n v : ℝ) (hn : 0 < n) (hv : 0 < v) :
    (n + 2) ^ 2 - (n - 2 * v + 1) ^ 2 = 4 * ((n + 2) * (v + 1 / 2) - (v + 1 / 2) ^ 2) := by
  ring

end VibrationalLevelsOfTheOVibron
